import Mathlib

/-!
# Hill–de Boer isotherm of a two-dimensional van der Waals film

A mobile adsorbed film on a uniform, inert surface is in equilibrium with an ideal gas at pressure P. The film obeys the two-dimensional van der Waals equation (π + a/s²)(s − b) = t, where π is the spreading pressure, s the area per adsorbed molecule and t = kT the thermal energy. The constant a > 0 measures the attraction between the molecules, and b > 0 is the excluded area per molecule; both are independent of temperature. The coverage is th = b/s, the interaction parameter is cc = 2a/(b·t), and pth = πb/t is the reduced spreading pressure. The Hill–de Boer isotherm reads ln(KP) = ln(th/(1 − th)) + th/(1 − th) − cc·th, where the Henry constant K depends only on temperature.
-/

open Real

namespace HillDeBoerIsothermOfA

/-- With the area per molecule written as b/th, the van der Waals spreading pressure equals t·pth/b, where pth = th/(1 − th) − cc·th²/2. -/
theorem spreading_pressure_in_terms_of_coverage (th cc b t pth : ℝ) (hth : 0 < th) (hcc : 0 < cc) (hb : 0 < b) (ht : 0 < t)
    (hne : 1 - th ≠ 0) (hne1 : b / th - b ≠ 0) (epth : pth = th / (1 - th) - cc * th ^ 2 / 2) :
    t / (b / th - b) - cc * b * t / 2 / (b / th) ^ 2 = t * pth / b := by
  subst epth
  field_simp

/-- The derivative of ln(KP) with respect to coverage, taken from the Hill–de Boer isotherm at fixed cc, is 1/(th(1 − th)²) − cc. -/
theorem hill_de_boer_isotherm_slope (th cc : ℝ) (hth : 0 < th) (hcc : 0 < cc) (hne : 1 - th ≠ 0)
    (hne1 : th * (1 - th) ^ 2 ≠ 0) :
    deriv (fun th ↦ log (th / (1 - th)) + th / (1 - th) - cc * th) th = 1 / (th * (1 - th) ^ 2) - cc := by
  have hder : HasDerivAt (fun th ↦ log (th / (1 - th)) + th / (1 - th) - cc * th) _ th :=
    ((((hasDerivAt_id' _).fun_div ((hasDerivAt_id' _).const_sub 1) hne).log (by positivity)).fun_add ((hasDerivAt_id' _).fun_div ((hasDerivAt_id' _).const_sub 1) hne)).fun_sub ((hasDerivAt_id' _).const_mul cc)
  rw [hder.deriv]
  field_simp
  ring

/-- The coverage-dependent term 1/(th(1 − th)²) of the isotherm slope has the derivative (3th − 1)/(th²(1 − th)³) with respect to coverage. -/
theorem deriv_of_coverage_term_in_isotherm_slope (th : ℝ) (hth : 0 < th) (hne : th * (1 - th) ^ 2 ≠ 0) (hne1 : th ^ 2 * (1 - th) ^ 3 ≠ 0) :
    deriv (fun th ↦ 1 / (th * (1 - th) ^ 2)) th = (3 * th - 1) / (th ^ 2 * (1 - th) ^ 3) := by
  have hder : HasDerivAt (fun th ↦ 1 / (th * (1 - th) ^ 2)) _ th :=
    (hasDerivAt_const _ 1).fun_div ((hasDerivAt_id' _).fun_mul (((hasDerivAt_id' _).const_sub 1).fun_pow 2)) hne
  rw [hder.deriv]
  grind

/-- At the thermal energy 8a/(27b), the derivative of the spreading pressure with respect to the area per molecule vanishes at the area 3b. -/
theorem spreading_pressure_slope_zero_at_critical_point (a b : ℝ) (ha : 0 < a) (hb : 0 < b) (hne : 3 * b - b ≠ 0) :
    deriv (fun s ↦ 8 * a / (27 * b) / (s - b) - a / s ^ 2) (3 * b) = 0 := by
  have hder : HasDerivAt (fun s ↦ 8 * a / (27 * b) / (s - b) - a / s ^ 2) _ (3 * b) :=
    ((hasDerivAt_const _ (8 * a / (27 * b))).fun_div ((hasDerivAt_id' _).sub_const b) (by positivity)).fun_sub ((hasDerivAt_const _ a).fun_div ((hasDerivAt_id' _).fun_pow 2) (by positivity))
  rw [hder.deriv]
  field_simp
  ring

/-- At the thermal energy 8a/(27b) and the area 3b per molecule, the van der Waals spreading pressure is a/(27b²). -/
theorem critical_spreading_pressure (a b : ℝ) (ha : 0 < a) (hb : 0 < b) (hne : 3 * b - b ≠ 0) :
    8 * a / (27 * b) / (3 * b - b) - a / (3 * b) ^ 2 = a / (27 * b ^ 2) := by
  ring

/-- For the Hill–de Boer isotherm, t² times the derivative of ln(KP) with respect to t at constant coverage is 2a·th/b. This is the coverage-dependent part of the isosteric heat. -/
theorem isosteric_heat_attraction_term (th a b t : ℝ) (hth : 0 < th) (ha : 0 < a) (hb : 0 < b) (ht : 0 < t) (hne : 1 - th ≠ 0) :
    t ^ 2 * deriv (fun t ↦ log (th / (1 - th)) + th / (1 - th) - 2 * a / (b * t) * th) t = 2 * a * th / b := by
  have hder : HasDerivAt (fun t ↦ log (th / (1 - th)) + th / (1 - th) - 2 * a / (b * t) * th) _ t :=
    (((hasDerivAt_const _ (2 * a)).fun_div ((hasDerivAt_id' _).const_mul b) (by positivity)).mul_const th).const_sub (log (th / (1 - th)) + th / (1 - th))
  rw [hder.deriv]
  field_simp
  ring

end HillDeBoerIsothermOfA
